import Mathlib

/-!
# Central-difference electron current on a mesh edge

A one-dimensional electron drift-diffusion current, with Boltzmann statistics and the Einstein relation, is discretised by central differences on the edge from node 1 to node 2. The edge has length h and constant diffusivity D; q is the elementary charge and V_T = k_BT/q the thermal voltage. The current density counts as positive from node 1 to node 2.

m1 and m2 are the electron densities at the two nodes, and d is the potential at node 2 minus that at node 1, divided by V_T. The current density is a1 times the density at node 2 minus b1 times that at node 1, with a1 = (qD/h)(1 − d/2) and b1 = (qD/h)(1 + d/2). W1 is the value at node 1 of a discrete zero-current profile, whose value at node 2 is W1·b1/a1. f1 and f2 are the electron densities at the nodes divided by this profile.
-/

open Real

namespace CentralDifferenceElectronCurrentOnA

/-- The density difference across the edge minus d times the mean density equals (1 − d/2) times the density at node 2 minus (1 + d/2) times the density at node 1. This is the central-difference current density in units of qD/h. -/
theorem central_difference_current_collected_by_density (d m1 m2 : ℝ) (hm1 : 0 < m1) (hm2 : 0 < m2) :
    m2 - m1 - d * (m2 + m1) / 2 = (1 - d / 2) * m2 - (1 + d / 2) * m1 := by
  ring

/-- With each density written as the zero-current profile times f, the current density on the edge equals b1·W1 times the difference f2 − f1. -/
theorem edge_current_eq_profile_scaled_density_difference (a1 b1 W1 f1 f2 : ℝ) (ha1 : 0 < a1) (hb1 : 0 < b1) (hW1 : 0 < W1) (hf1 : 0 < f1)
    (hf2 : 0 < f2) :
    a1 * (W1 * b1 / a1) * f2 - b1 * W1 * f1 = b1 * W1 * (f2 - f1) := by
  field_simp

end CentralDifferenceElectronCurrentOnA
